import Mathlib

/-!
# Surface friction and the tunnelling crossover of a hydrogen adatom

A hydrogen adatom hops over a barrier on a surface modelled as harmonic oscillators. An oscillator of mass M, angular frequency w and coupling cj has the potential energy ½·M·w²·(x − cj·q/(M·w²))², where x is its coordinate and q the adatom's displacement from the barrier top. All coordinates grow as exp(s·t), with growth rate s.

For ohmic friction, gs is the friction coefficient divided by the adatom mass, and ls is the growth rate at the barrier top. The barrier frequency ω_b then obeys ω_b² = ls² + gs·ls. The temperature divided by the crossover temperature is th, and the first Matsubara frequency is ν = th·ls. The ratio r = (ν² + gs·ν)/ω_b² compares the kinetic and friction terms of the first harmonic in the imaginary-time action with the barrier-curvature term.
-/

open Real

namespace SurfaceFrictionAndTheTunnellingCrossover

/-- The force that an oscillator exerts on the adatom by lagging behind its relaxed position, divided by the adatom's displacement, is −(cj²/(M·w²))·s²/(s² + w²). -/
theorem oscillator_lag_force_per_displacement (s w cj M : ℝ) (hs : 0 < s) (hw : 0 < w) (hcj : 0 < cj) (hM : 0 < M) :
    cj * (cj / (M * (s ^ 2 + w ^ 2)) - cj / (M * w ^ 2)) = (-(cj ^ 2 / (M * w ^ 2))) * s ^ 2 / (s ^ 2 + w ^ 2) := by
  field_simp
  ring

/-- At the crossover temperature, the derivative of the ratio r with respect to the reduced temperature th is 1 + ls²/ω_b², where ω_b² = ls² + gs·ls. -/
theorem deriv_action_ratio_at_crossover (gs ls : ℝ) (hgs : 0 < gs) (hls : 0 < ls) :
    deriv (fun th ↦ (th ^ 2 * ls ^ 2 + gs * th * ls) / (ls ^ 2 + gs * ls)) 1 = 1 + ls ^ 2 / (ls ^ 2 + gs * ls) := by
  have hder : HasDerivAt (fun th ↦ (th ^ 2 * ls ^ 2 + gs * th * ls) / (ls ^ 2 + gs * ls)) _ 1 :=
    ((((hasDerivAt_id' _).fun_pow 2).mul_const (ls ^ 2)).fun_add (((hasDerivAt_id' _).const_mul gs).mul_const ls)).div_const (ls ^ 2 + gs * ls)
  rw [hder.deriv]
  field_simp
  ring

end SurfaceFrictionAndTheTunnellingCrossover
